import Mathlib

/-!
# Stiffness of a ripple on a strained layer with wetting energy

A coherently strained layer of mean thickness h lies on a buffer with the same elastic constants. Its surface energy at local thickness H is g + D·exp(−H/d), with g, D, d > 0. A small ripple a·cos(kx) changes the elastic energy density at the surface by −A·k·a·cos(kx), with A > 0, and the total energy per area by F·a²/4. Under surface diffusion it decays if the stiffness F is positive and grows if F is negative. The theorems take as given

F/g = (1 + uu)·k² − kk·k + uu/dd².

Here k is the ripple's wavenumber, dd the wetting range d, kk = A/g the cut-off wavenumber without wetting energy, and uu = (D/g)·exp(−h/d) the wetting energy relative to g. Fs is the reduced stiffness F/g, and kms = kk/(2(1 + uu)) is the wavenumber at the vertex of this parabola in k.
-/

open Real

namespace StiffnessOfARippleOnA

/-- At the cut-off wavenumber k = kk, the reduced stiffness F/g equals uu·(kk² + 1/dd²). -/
theorem reduced_stiffness_at_cutoff (dd kk uu : ℝ) (hdd : 0 < dd) (hkk : 0 < kk) (huu : 0 < uu) :
    (1 + uu) * kk ^ 2 - kk * kk + uu / dd ^ 2 = uu * (kk ^ 2 + 1 / dd ^ 2) := by
  ring

/-- At half the cut-off wavenumber, k = kk/2, the reduced stiffness F/g equals (kk²/4)·[uu·(1 + 4/(kk·dd)²) − 1]. -/
theorem reduced_stiffness_at_half_cutoff (dd kk uu : ℝ) (hdd : 0 < dd) (hkk : 0 < kk) (huu : 0 < uu) :
    (1 + uu) * (kk / 2) ^ 2 - kk * (kk / 2) + uu / dd ^ 2 = kk ^ 2 / 4 * (uu * (1 + 4 / (kk * dd) ^ 2) - 1) := by
  field_simp
  ring

/-- At fixed thickness, the derivative of the reduced stiffness F/g with respect to the wavenumber k equals kk·(1 + 2·uu) at the cut-off k = kk. -/
theorem reduced_stiffness_slope_at_cutoff (dd kk uu : ℝ) (hdd : 0 < dd) (hkk : 0 < kk) (huu : 0 < uu) :
    deriv (fun k ↦ (1 + uu) * k ^ 2 - kk * k + uu / dd ^ 2) kk = kk * (1 + 2 * uu) := by
  have hder : HasDerivAt (fun k ↦ (1 + uu) * k ^ 2 - kk * k + uu / dd ^ 2) _ kk :=
    ((((hasDerivAt_id' _).fun_pow 2).const_mul (1 + uu)).fun_sub ((hasDerivAt_id' _).const_mul kk)).add_const (uu / dd ^ 2)
  rw [hder.deriv]
  ring

/-- Completing the square in the wavenumber k writes the reduced stiffness as Fs = (1 + uu)·[(k − kms)² + (θ − 1)·kms²], where θ stands for 4·uu·(1 + uu)/(kk·dd)². -/
theorem reduced_stiffness_completed_square (k dd kk uu Fs kms : ℝ) (hk : 0 < k) (hdd : 0 < dd) (hkk : 0 < kk) (huu : 0 < uu)
    (eFs : Fs = (1 + uu) * k ^ 2 - kk * k + uu / dd ^ 2) (ekms : kms = kk / (2 * (1 + uu))) :
    Fs = (1 + uu) * ((k - kms) ^ 2 + (4 * uu * (1 + uu) / (kk * dd) ^ 2 - 1) * kms ^ 2) := by
  subst ekms eFs
  field_simp
  ring

end StiffnessOfARippleOnA
